import Mathlib

/-!
# Bias of the apparent kill ratio when capture and killing are dependent

Particles on wafer dies are counted by an inspection that misses some of them. Each die has its own particle rate, drawn from a gamma distribution with mean u and shape A, and its particle count is Poisson at that rate. A particle is captured with probability c, independently of the rate. Captured particles kill a die with probability kcs, missed ones with probability kms; k is the average over all particles, and dl = kcs − kms, taken as positive where it is a fixed quantity.

The apparent kill ratio is 1 − Y₁/Y₀, where Y₁ and Y₀ are the yields of dies with one and with no detected particle. It is called kap in general and kap0 when capture and killing are independent (kcs = kms = k). Its closed forms under this model are premises here.
-/

open Real

namespace BiasOfTheApparentKillRatio

/-- With kcs = k + (1 − c)·dl and kms = k − c·dl, the kill probabilities of captured and missed particles, weighted by c and 1 − c, average to k. -/
theorem average_kill_probability_of_captured_and_missed (c k dl kcs kms : ℝ) (hc : 0 < c) (hk : 0 < k) (hdl : 0 < dl)
    (ekcs : kcs = k + (1 - c) * dl) (ekms : kms = k - c * dl) :
    c * kcs + (1 - c) * kms = k := by
  subst ekms ekcs
  ring

/-- If capture and killing are independent, the apparent kill ratio minus the true kill probability k is (1 − c)k(1 − k)u / (A + cu + k(1 − c)u). -/
theorem kill_ratio_bias_with_independence (A u c k kap0 : ℝ) (hA : 0 < A) (hu : 0 < u) (hc : 0 < c) (hk : 0 < k)
    (hne : A + c * u + k * (1 - c) * u ≠ 0)
    (ekap0 : kap0 = 1 - (1 - k) * (A + c * u) / (A + c * u + k * (1 - c) * u)) :
    kap0 - k = (1 - c) * k * (1 - k) * u / (A + c * u + k * (1 - c) * u) := by
  subst ekap0
  grind

/-- If captured particles are more likely to kill than missed ones by dl, the apparent kill ratio minus the average kill probability k is (1 − c)[k(1 − k)u + dl·(A + cku)] / [A + cu + (1 − c)(k − c·dl)u]. -/
theorem kill_ratio_bias_with_dependence (A u c k dl kcs kms kap : ℝ) (hA : 0 < A) (hu : 0 < u) (hc : 0 < c) (hk : 0 < k)
    (hdl : 0 < dl) (hne : A + c * u + (1 - c) * kms * u ≠ 0)
    (hne1 : A + c * u + (1 - c) * (k - c * dl) * u ≠ 0) (ekcs : kcs = k + (1 - c) * dl)
    (ekms : kms = k - c * dl)
    (ekap : kap = 1 - (1 - kcs) * (A + c * u) / (A + c * u + (1 - c) * kms * u)) :
    kap - k = (1 - c) * (k * (1 - k) * u + dl * (A + c * k * u)) / (A + c * u + (1 - c) * (k - c * dl) * u) := by
  subst ekap ekms ekcs
  grind

/-- The derivative of the apparent kill ratio with respect to dl, at fixed average k and evaluated at dl = 0, is (1 − c)(A + cu)(A + ku) / (A + cu + k(1 − c)u)². -/
theorem deriv_apparent_kill_ratio_at_independence (A u c k : ℝ) (hA : 0 < A) (hu : 0 < u) (hc : 0 < c) (hk : 0 < k)
    (hne : A + c * u + (1 - c) * (k - c * 0) * u ≠ 0)
    (hne1 : (A + c * u + k * (1 - c) * u) ^ 2 ≠ 0) :
    deriv (fun dl ↦ 1 - (1 - (k + (1 - c) * dl)) * (A + c * u) / (A + c * u + (1 - c) * (k - c * dl) * u)) 0 = (1 - c) * (A + c * u) * (A + k * u) / (A + c * u + k * (1 - c) * u) ^ 2 := by
  have hder : HasDerivAt (fun dl ↦ 1 - (1 - (k + (1 - c) * dl)) * (A + c * u) / (A + c * u + (1 - c) * (k - c * dl) * u)) _ 0 :=
    ((((((hasDerivAt_id' _).const_mul (1 - c)).const_add k).const_sub 1).mul_const (A + c * u)).fun_div ((((((hasDerivAt_id' _).const_mul c).const_sub k).const_mul (1 - c)).mul_const u).const_add (A + c * u)) (by positivity)).const_sub 1
  rw [hder.deriv]
  ring

end BiasOfTheApparentKillRatio
